import Mathlib

/-!
# Coverage orders and apparent activation energy in tungsten deposition from WF₆ and H₂

Tungsten grows from WF₆ and H₂. H₂ adsorbs as atoms on one kind of site, WF₆ whole on another. Both adsorptions are in equilibrium, sites of a kind are equivalent, and adsorbed species do not interact. Lower fluorides take up a negligible share of sites.

With adsorption constants K_H, K_W and partial pressures P_H, P_W, y = K_H·P_H and w = K_W·P_W. The coverages are √y/(1 + √y) for hydrogen and w/(1 + w) for WF₆.

For sparse hydrogen the deposition rate is R = k·√y·w/(1 + w). Here b = 1/(k_B·T), Ea is the activation energy in k, and Hh and Hw are the adsorption enthalpies per molecule of H₂ and WF₆. The prefactors k⁰, K_H⁰, K_W⁰ are constant, and p = K_W⁰·P_W. The third theorem writes R without its constant factor k⁰·√(K_H⁰·P_H).
-/

open Real

namespace CoverageOrdersAndApparentActivationEnergy

/-- The local order of the hydrogen coverage in the H₂ pressure, d ln(coverage)/d ln P_H, is half the vacant fraction of the hydrogen sites. -/
theorem hydrogen_coverage_order_eq_half_vacant_fraction (y : ℝ) (hy : 0 < y) :
    y * deriv (fun y ↦ log (√y / (1 + √y))) y = (1 - √y / (1 + √y)) / 2 := by
  have hder : HasDerivAt (fun y ↦ log (√y / (1 + √y))) _ y :=
    (((hasDerivAt_id' _).sqrt (by positivity)).fun_div (((hasDerivAt_id' _).sqrt (by positivity)).const_add 1) (by positivity)).log (by positivity)
  rw [hder.deriv]
  grind

/-- The local order of the WF₆ coverage in the WF₆ pressure, d ln(coverage)/d ln P_W, is 1/(1 + K_W·P_W). -/
theorem wf6_coverage_order_eq_one_div_one_add_w (w : ℝ) (hw : 0 < w) :
    w * deriv (fun w ↦ log (w / (1 + w))) w = 1 / (1 + w) := by
  have hder : HasDerivAt (fun w ↦ log (w / (1 + w))) _ w :=
    ((hasDerivAt_id' _).fun_div ((hasDerivAt_id' _).const_add 1) (by positivity)).log (by positivity)
  rw [hder.deriv]
  field_simp
  ring

/-- At fixed partial pressures, the apparent activation energy −d ln R/d(1/(k_B·T)) is the sum of the activation energy in k, half the adsorption enthalpy of H₂, and the adsorption enthalpy of WF₆ divided by 1 + K_W·P_W. -/
theorem apparent_activation_energy_of_deposition_rate (b p Ea Hh Hw : ℝ) (hb : 0 < b) (hp : 0 < p) (hEa : 0 < Ea) :
    -deriv (fun b ↦ log (exp ((-Ea) * b) * exp ((-Hh) * b / 2) * exp ((-Hw) * b) * p / (1 + exp ((-Hw) * b) * p))) b = Ea + Hh / 2 + Hw / (1 + exp ((-Hw) * b) * p) := by
  have hder : HasDerivAt (fun b ↦ log (exp ((-Ea) * b) * exp ((-Hh) * b / 2) * exp ((-Hw) * b) * p / (1 + exp ((-Hw) * b) * p))) _ b :=
    ((((((hasDerivAt_id' _).const_mul (-Ea)).exp.fun_mul (((hasDerivAt_id' _).const_mul (-Hh)).div_const 2).exp).fun_mul ((hasDerivAt_id' _).const_mul (-Hw)).exp).mul_const p).fun_div ((((hasDerivAt_id' _).const_mul (-Hw)).exp.mul_const p).const_add 1) (by positivity)).log (by positivity)
  rw [hder.deriv]
  field_simp
  ring

end CoverageOrdersAndApparentActivationEnergy
